import Mathlib

/-!
# Boron and Chlorine Limits in Plasma Etching of In₂O₃

In₂O₃ is etched by a flux of free Cl atoms and BCl radicals. The assumed net reaction is In₂O₃ + 3 BCl + 6 Cl → 2 InCl₃ + 3 BOCl. Products are taken to leave as fast as they form, so supply sets the rate, and surplus particles return to the gas unreacted.

p and q are the fractions of arriving Cl atoms and BCl radicals, respectively, that are available for reaction. ka and kb are the numbers of free Cl atoms and BCl radicals consumed per formula unit of In₂O₃ (6 and 3 in the reaction above), kept general and positive. The BCl share of the total flux of Cl and BCl is set to kb·p/(kb·p + ka·q). Rates are formula units removed per particle of this total flux.
-/

open Real

namespace BoronAndChlorineLimitsInPlasma

/-- At the BCl share kb·p/(kb·p + ka·q), the rate allowed by the boron supply is p·q/(kb·p + ka·q). -/
theorem boron_limited_rate_at_chosen_share (p q ka kb : ℝ) (hp : 0 < p) (hq : 0 < q) (hka : 0 < ka) (hkb : 0 < kb) :
    q * (kb * p / (kb * p + ka * q)) / kb = p * q / (kb * p + ka * q) := by
  field_simp

/-- At the BCl share kb·p/(kb·p + ka·q), the rate allowed by the supply of free chlorine is p·q/(kb·p + ka·q). -/
theorem chlorine_limited_rate_at_chosen_share (p q ka kb : ℝ) (hp : 0 < p) (hq : 0 < q) (hka : 0 < ka) (hkb : 0 < kb) :
    p * (1 - kb * p / (kb * p + ka * q)) / ka = p * q / (kb * p + ka * q) := by
  field_simp
  ring

end BoronAndChlorineLimitsInPlasma
